import Mathlib

/-!
# Image shift of a grating due to coma

A thin, mirror-symmetric grating, periodic along x, is imaged with one plane wave at normal incidence. The scalar image field is built from diffraction orders in a pupil with the coma W(ρ, θ) = z(3ρ³ − 2ρ) cos θ, where ρ is the pupil radius divided by its edge value and θ is measured from the x axis. W multiplies the pupil field by exp(+2πiW/L), and the order at θ = 0 contributes exp(+2πix/P) to the image, with P the grating pitch at wafer scale.

Here z is the coma coefficient (a length), L the wavelength, n the image-side numerical aperture, and r the value of ρ at which the first orders lie, so that P = L/(n r). A pair of opposite orders gives a cosine in the field, and coma displaces it along x by −(z/n)(3ρ² − 2), with ρ the radius of that pair.
-/

open Real

namespace ImageShiftOfAGratingDue

/-- For the first-order coma phase 2πz(3r³ − 2r)/L and the pitch L/(n r), the shift, which is minus the phase times the pitch divided by 2π, equals −(z/n)(3r² − 2). -/
theorem first_order_shift_from_coma_phase (r z n L : ℝ) (hr : 0 < r) (hz : 0 < z) (hn : 0 < n) (hL : 0 < L) :
    (-(2 * π * z * (3 * r ^ 3 - 2 * r) / L)) * (L / (n * r)) / (2 * π) = (-(z / n)) * (3 * r ^ 2 - 2) := by
  field_simp

/-- The factor 3ρ² − 2 in the coma shift is larger by 9r² at the second-order radius 2r than at the first-order radius r. -/
theorem coma_shift_factor_second_sub_first_order (r : ℝ) (hr : 0 < r) :
    3 * (2 * r) ^ 2 - 2 - (3 * r ^ 2 - 2) = 9 * r ^ 2 := by
  ring

end ImageShiftOfAGratingDue
